import Mathlib

/-!
# Sextic bending potential: a two-root Bethe equation and the sensitivities of a and b to three term values

A CO₂-type molecule's degenerate bend is modelled by H = −∇²+V, V = [b²−(2N+4)a]x²+2abx⁴+a²x⁶, with scaled displacement x, integer N and parameters a, b > 0. For angular momentum l, p = l+1/2. For l = N−4 the wavefunction contains a quadratic in z = x² whose zeros, the Bethe roots, obey 2/(zᵢ−zⱼ)+(p+1/2)/zᵢ−azᵢ−b = 0. Here z₁ = u is positive and z₂ = −w is negative.

For N = 4, q1, q2, q3 are the term values (cm⁻¹) of the levels (v,l) = (2,2), (4,2), (4,4), where v = 2k+l for k radial nodes. The gaps s = q2−q3 and d = q3−q1 give a = sd/48 and b = (d−s)/4, taken as premises. For independent errors with common standard deviation σ, a parameter's first-order variance is σ² times the sum of its squared derivatives with respect to the term values.
-/

open Real

namespace SexticBendingPotentialATwoRoot

/-- For one positive root u and one negative root −w, let W = a(u²+w²)/2 + b(u−w) − (p+1/2)(ln u + ln w) − 2 ln(u+w). Then −∂W/∂u at fixed w equals 2/(u+w) + (p+1/2)/u − au − b, the left side of the Bethe equation for the root u. -/
theorem neg_deriv_in_positive_root_eq_bethe_expression (a b p u w : ℝ) (ha : 0 < a) (hb : 0 < b) (hp : 0 < p) (hu : 0 < u) (hw : 0 < w) :
    -deriv (fun u ↦ a * (u ^ 2 + w ^ 2) / 2 + b * (u - w) - (p + 1 / 2) * (log u + log w) - 2 * log (u + w)) u = 2 / (u + w) + (p + 1 / 2) / u - a * u - b := by
  have hder : HasDerivAt (fun u ↦ a * (u ^ 2 + w ^ 2) / 2 + b * (u - w) - (p + 1 / 2) * (log u + log w) - 2 * log (u + w)) _ u :=
    (((((((hasDerivAt_id' _).fun_pow 2).add_const (w ^ 2)).const_mul a).div_const 2).fun_add (((hasDerivAt_id' _).sub_const w).const_mul b)).fun_sub ((((hasDerivAt_id' _).log (by positivity)).add_const (log w)).const_mul (p + 1 / 2))).fun_sub ((((hasDerivAt_id' _).add_const w).log (by positivity)).const_mul 2)
  rw [hder.deriv]
  ring

/-- The squared partial derivatives of a = sd/48 with respect to the term values q1, q2 and q3 add up to (d² + (d−s)² + s²)/48², where s = q2 − q3 and d = q3 − q1. -/
theorem sum_sq_derivs_of_a_in_term_values (q1 q2 q3 : ℝ) :
    (deriv (fun q1 ↦ (q2 - q3) * (q3 - q1) / 48) q1) ^ 2 + (deriv (fun q2 ↦ (q2 - q3) * (q3 - q1) / 48) q2) ^ 2 + (deriv (fun q3 ↦ (q2 - q3) * (q3 - q1) / 48) q3) ^ 2 = ((q3 - q1) ^ 2 + (q3 - q1 - (q2 - q3)) ^ 2 + (q2 - q3) ^ 2) / 48 ^ 2 := by
  have hder1 : HasDerivAt (fun q1 ↦ (q2 - q3) * (q3 - q1) / 48) _ q1 :=
    (((hasDerivAt_id' _).const_sub q3).const_mul (q2 - q3)).div_const 48
  have hder2 : HasDerivAt (fun q2 ↦ (q2 - q3) * (q3 - q1) / 48) _ q2 :=
    (((hasDerivAt_id' _).sub_const q3).mul_const (q3 - q1)).div_const 48
  have hder3 : HasDerivAt (fun q3 ↦ (q2 - q3) * (q3 - q1) / 48) _ q3 :=
    (((hasDerivAt_id' _).const_sub q2).fun_mul ((hasDerivAt_id' _).sub_const q1)).div_const 48
  rw [hder1.deriv, hder2.deriv, hder3.deriv]
  ring

/-- The squared partial derivatives of b = (d−s)/4 with respect to the term values q1, q2 and q3 add up to 6/16. -/
theorem sum_sq_derivs_of_b_in_term_values (q1 q2 q3 : ℝ) :
    (deriv (fun q1 ↦ (q3 - q1 - (q2 - q3)) / 4) q1) ^ 2 + (deriv (fun q2 ↦ (q3 - q1 - (q2 - q3)) / 4) q2) ^ 2 + (deriv (fun q3 ↦ (q3 - q1 - (q2 - q3)) / 4) q3) ^ 2 = 6 / 16 := by
  have hder1 : HasDerivAt (fun q1 ↦ (q3 - q1 - (q2 - q3)) / 4) _ q1 :=
    (((hasDerivAt_id' _).const_sub q3).sub_const (q2 - q3)).div_const 4
  have hder2 : HasDerivAt (fun q2 ↦ (q3 - q1 - (q2 - q3)) / 4) _ q2 :=
    (((hasDerivAt_id' _).sub_const q3).const_sub (q3 - q1)).div_const 4
  have hder3 : HasDerivAt (fun q3 ↦ (q3 - q1 - (q2 - q3)) / 4) _ q3 :=
    (((hasDerivAt_id' _).sub_const q1).fun_sub ((hasDerivAt_id' _).const_sub q2)).div_const 4
  rw [hder1.deriv, hder2.deriv, hder3.deriv]
  ring

end SexticBendingPotentialATwoRoot
